import Mathlib

/-!
# Uniaxial stress in metal lines and surface strain of their wafer

Parallel metal lines stand on a thick wafer, bonded at their feet. Lines and wafer are linear elastic and isotropic.

A line has Young's modulus Y, Poisson's ratio v and Lamé constants lam and mu. Unstressed, it would have the strain −e1 in every direction, measured from the stress-free wafer. In the uniaxial state its total strain is 0 along its length and −(1 + v)·e1 in both transverse directions. Its elastic strains, measured from the unstressed line, are then e1 along the length and ety transversely.

The wafer has thickness T, Young's modulus X and Poisson's ratio u. Nx and Ny are the line forces along and across the lines, per unit length of wafer cut. ax is the wafer's mid-plane strain along the lines, and qx is its curvature along them, positive when the line side is concave. Both are taken to leading order for a thick wafer.
-/

open Real

namespace UniaxialStressInMetalLinesAnd

/-- For the elastic strains e1 along the line and ety in both transverse directions, Hooke's law gives the stress Y·e1 along the line. -/
theorem axial_stress_eq_young_modulus_mul_misfit (e1 Y v ety lam mu : ℝ) (he1 : 0 < e1) (hY : 0 < Y) (hv : 0 < v)
    (hne : (1 + v) * (1 - 2 * v) ≠ 0) (eety : ety = (-(1 + v)) * e1 + e1)
    (elam : lam = Y * v / ((1 + v) * (1 - 2 * v))) (emu : mu = Y / (2 * (1 + v))) :
    lam * (e1 + 2 * ety) + 2 * mu * e1 = Y * e1 := by
  subst emu elam eety
  grind

/-- For the same elastic strains, Hooke's law gives zero normal stress in the transverse directions. -/
theorem transverse_normal_stress_eq_zero (e1 Y v ety lam mu : ℝ) (he1 : 0 < e1) (hY : 0 < Y) (hv : 0 < v)
    (hne : (1 + v) * (1 - 2 * v) ≠ 0) (eety : ety = (-(1 + v)) * e1 + e1)
    (elam : lam = Y * v / ((1 + v) * (1 - 2 * v))) (emu : mu = Y / (2 * (1 + v))) :
    lam * (e1 + 2 * ety) + 2 * mu * ety = 0 := by
  subst emu elam eety
  grind

/-- With the given mid-plane strain ax and curvature qx, the strain along the lines at the wafer surface that carries them is −4·(Nx − u·Ny)/(X·T). -/
theorem wafer_surface_strain_along_lines (T X Nx Ny u ax qx : ℝ) (hT : 0 < T) (hX : 0 < X) (hu : 0 < u)
    (eax : ax = (-(Nx - u * Ny)) / (X * T)) (eqx : qx = 6 * (Nx - u * Ny) / (X * T ^ 2)) :
    ax - qx * T / 2 = (-4) * (Nx - u * Ny) / (X * T) := by
  subst eqx eax
  field_simp
  ring

end UniaxialStressInMetalLinesAnd
